import Mathlib

/-!
# The Ioffe–Larkin composition rule for fermion and boson responses

A lattice electron of charge q is represented by a fermion f and a boson b with charges eta·q and (eta−1)·q, eta arbitrary. With internal gauge field av and Av = qA (A: external vector potential), they feel the fields av+eta·Av and av+(eta−1)·Av. Each particle current is minus the species' kernel (Kf or Kb) times its field. Sact is one mode's quadratic action, Kc = Kf·Kb/(Kf+Kb) the composite kernel, and abar = (Kb/(Kf+Kb)−eta)·Av.

In steady transport, forces Xf, Xb drive particle currents gf·Xf−alf·∇T and gb·Xb−alb·∇T; sf = alf/gf and sb = alb/gb are the entropies carried per particle.

In a model cuprate, the species' inverse superfluid stiffnesses add. Their stiffnesses times ħ² are assumed to be Bs (bosons, temperature-independent) and Ws−gs·tau (fermions), where tau = k_B·T.

Kf, Kb, gf, gb, alf, alb, Bs, Ws and gs are taken positive.
-/

open Real

namespace TheIoffeLarkinCompositionRuleFor

/-- The sum of the fermion and boson quadratic actions equals (Kf+Kb)(av−abar)²/2 plus Kc·Av²/2. The second term contains neither the internal gauge field nor eta. -/
theorem action_completed_square (eta av Av Kf Kb Kc Sact abar : ℝ) (hKf : 0 < Kf) (hKb : 0 < Kb)
    (eKc : Kc = Kf * Kb / (Kf + Kb))
    (eSact : Sact = (Kf * (av + eta * Av) ^ 2 + Kb * (av + (eta - 1) * Av) ^ 2) / 2)
    (eabar : abar = (Kb / (Kf + Kb) - eta) * Av) :
    Sact = (Kf + Kb) * (av - abar) ^ 2 / 2 + Kc * Av ^ 2 / 2 := by
  subst eabar eSact eKc
  field_simp
  ring

/-- The derivative of the action with respect to the internal gauge field av is (Kf+Kb)(av−abar). -/
theorem action_deriv_internal_gauge_field (eta av Av Kf Kb abar : ℝ) (hKf : 0 < Kf) (hKb : 0 < Kb)
    (eabar : abar = (Kb / (Kf + Kb) - eta) * Av) :
    deriv (fun av ↦ (Kf * (av + eta * Av) ^ 2 + Kb * (av + (eta - 1) * Av) ^ 2) / 2) av = (Kf + Kb) * (av - abar) := by
  subst eabar
  have hder : HasDerivAt (fun av ↦ (Kf * (av + eta * Av) ^ 2 + Kb * (av + (eta - 1) * Av) ^ 2) / 2) _ av :=
    (((((hasDerivAt_id' _).add_const (eta * Av)).fun_pow 2).const_mul Kf).fun_add ((((hasDerivAt_id' _).add_const ((eta - 1) * Av)).fun_pow 2).const_mul Kb)).div_const 2
  rw [hder.deriv]
  field_simp
  ring

/-- At av = abar, the fermion particle current equals −Kc·Av for every eta. -/
theorem fermion_current_at_stationary_gauge_field (eta Av Kf Kb Kc abar : ℝ) (hKf : 0 < Kf) (hKb : 0 < Kb) (eKc : Kc = Kf * Kb / (Kf + Kb))
    (eabar : abar = (Kb / (Kf + Kb) - eta) * Av) :
    (-Kf) * (abar + eta * Av) = (-Kc) * Av := by
  subst eabar eKc
  ring

/-- At av = abar, the boson particle current equals +Kc·Av for every eta. -/
theorem boson_current_at_stationary_gauge_field (eta Av Kf Kb Kc abar : ℝ) (hKf : 0 < Kf) (hKb : 0 < Kb) (eKc : Kc = Kf * Kb / (Kf + Kb))
    (eabar : abar = (Kb / (Kf + Kb) - eta) * Av) :
    (-Kb) * (abar + (eta - 1) * Av) = Kc * Av := by
  subst eabar eKc
  field_simp
  ring

/-- The combination sf²·gf + sb²·gb − (sf−sb)²/(1/gf+1/gb) of the entropies carried per particle equals the thermoelectric expression (alf+alb)²/(gf+gb). -/
theorem thermoelectric_term_identity (gf gb alf alb sb sf : ℝ) (hgf : 0 < gf) (hgb : 0 < gb) (half : 0 < alf) (halb : 0 < alb)
    (esb : sb = alb / gb) (esf : sf = alf / gf) :
    sf ^ 2 * gf + sb ^ 2 * gb - (sf - sb) ^ 2 / (1 / gf + 1 / gb) = (alf + alb) ^ 2 / (gf + gb) := by
  subst esf esb
  field_simp
  ring

/-- In the model cuprate, the derivative of ħ² times the composite stiffness with respect to tau = k_B·T at tau = 0 is the fermion slope −gs multiplied by (Bs/(Bs+Ws))². -/
theorem composite_stiffness_slope_at_zero_temperature (Bs Ws gs : ℝ) (hBs : 0 < Bs) (hWs : 0 < Ws) (hgs : 0 < gs) (hne : Bs + Ws - gs * 0 ≠ 0) :
    deriv (fun tau ↦ Bs * (Ws - gs * tau) / (Bs + Ws - gs * tau)) 0 = (-gs) * (Bs / (Bs + Ws)) ^ 2 := by
  have hder : HasDerivAt (fun tau ↦ Bs * (Ws - gs * tau) / (Bs + Ws - gs * tau)) _ 0 :=
    ((((hasDerivAt_id' _).const_mul gs).const_sub Ws).const_mul Bs).fun_div (((hasDerivAt_id' _).const_mul gs).const_sub (Bs + Ws)) (by positivity)
  rw [hder.deriv]
  field_simp
  ring

end TheIoffeLarkinCompositionRuleFor
